import Mathlib

/-!
# Gate-capacitance slope of a thin undoped double-gate MOSFET

An n-channel transistor has a thin undoped body between two identical gates tied together. The electrons obey Boltzmann statistics; holes, dopants, oxide charge and interface traps are neglected. The drain voltage is zero.

The variable u is Q/(2Cv), where Q is the magnitude of the electron charge per unit channel area and v = kT/q is the thermal voltage. C is the effective capacitance per unit area of one gate, with 1/C = 1/C_ox + t/(6ε) for oxide capacitance C_ox, body thickness t and body permittivity ε.

To leading order in the thin-body correction, the gate voltage V_g divided by v is log u + u plus a constant, where log is the natural logarithm. The gate capacitance dQ/dV_g divided by 2C is then u/(1 + u).
-/

open Real

namespace GateCapacitanceSlopeOfAThin

/-- For u > 0, the u-derivative of the scaled gate capacitance u/(1 + u), divided by the u-derivative (assumed nonzero) of the scaled gate voltage log u + u, equals u/(1 + u)³. -/
theorem gate_capacitance_slope (u : ℝ) (hu : 0 < u) (hne : deriv (fun u ↦ log u + u) u ≠ 0) :
    deriv (fun u ↦ u / (1 + u)) u / deriv (fun u ↦ log u + u) u = u / (1 + u) ^ 3 := by
  have hder1 : HasDerivAt (fun u ↦ u / (1 + u)) _ u :=
    (hasDerivAt_id' _).fun_div ((hasDerivAt_id' _).const_add 1) (by positivity)
  have hder2 : HasDerivAt (fun u ↦ log u + u) _ u :=
    ((hasDerivAt_id' _).log (by positivity)).fun_add (hasDerivAt_id' _)
  rw [hder1.deriv, hder2.deriv]
  field_simp
  ring

/-- For u > 0, the derivative of the scaled capacitance slope u/(1 + u)³ with respect to the scaled charge u is (1 − 2u)/(1 + u)⁴. -/
theorem deriv_gate_capacitance_slope (u : ℝ) (hu : 0 < u) :
    deriv (fun u ↦ u / (1 + u) ^ 3) u = (1 - 2 * u) / (1 + u) ^ 4 := by
  have hder : HasDerivAt (fun u ↦ u / (1 + u) ^ 3) _ u :=
    (hasDerivAt_id' _).fun_div (((hasDerivAt_id' _).const_add 1).fun_pow 3) (by positivity)
  rw [hder.deriv]
  field_simp
  ring

end GateCapacitanceSlopeOfAThin
